import Mathlib

/-!
# Quasi-steady interstitial excess behind a slow Zn front in AlGaAs–GaAs

A box of substitutional Zn of concentration C reaches depth X = aa·√(Dz·t) in a semi-infinite AlGaAs–GaAs stack at time t. Dz is the Zn diffusivity and aa a prescribed dimensionless factor. Each Zn atom kicks out one group-III self-interstitial, so the front is a plane source of strength J = C·dX/dt. The interstitials are assumed neutral, with uniform diffusivity D, uniform equilibrium concentration and no bulk sinks. For a slow front (aa²·Dz ≪ D), they are taken to return quasi-steadily to the surface along a profile linear in the depth x. If their excess over equilibrium vanishes at the surface, it is J·X/D at the front. A finite surface recombination velocity k adds J/k to the profile, for t ≫ D/k². All quantities are positive.
-/

open Real

namespace QuasiSteadyInterstitialExcessBehindA

/-- With the front at X = aa·√(Dz·t) and the source J = C·dX/dt, the quasi-steady front excess J·X/D equals aa²·C·Dz/(2D) at every time t > 0. -/
theorem quasi_steady_front_excess_is_time_independent (t D C aa Dz : ℝ) (ht : 0 < t) (hD : 0 < D) (hC : 0 < C) (haa : 0 < aa) (hDz : 0 < Dz) :
    C * deriv (fun t ↦ aa * √(Dz * t)) t * aa * √(Dz * t) / D = aa ^ 2 * C * Dz / (2 * D) := by
  have hder : HasDerivAt (fun t ↦ aa * √(Dz * t)) _ t :=
    (((hasDerivAt_id' _).const_mul Dz).sqrt (by positivity)).const_mul aa
  rw [hder.deriv]
  field_simp

/-- For the linear excess profile u(x) = J/k + J·x/D, the diffusive flux toward the surface, D·u′(x), at any depth x > 0 equals the surface recombination rate k·u(0). -/
theorem return_flux_equals_surface_recombination_rate (x D J k : ℝ) (hx : 0 < x) (hD : 0 < D) (hJ : 0 < J) (hk : 0 < k) :
    D * deriv (fun x ↦ J / k + J * x / D) x = k * (J / k + J * 0 / D) := by
  have hder : HasDerivAt (fun x ↦ J / k + J * x / D) _ x :=
    (((hasDerivAt_id' _).const_mul J).div_const D).const_add (J / k)
  rw [hder.deriv]
  field_simp
  ring

/-- The quasi-steady front excess J/k + J·X/D for a finite recombination velocity k is 1 + D/(k·X) times the value J·X/D for zero excess at the surface. -/
theorem front_excess_ratio_with_finite_surface_recombination (D J X k : ℝ) (hD : 0 < D) (hJ : 0 < J) (hX : 0 < X) (hk : 0 < k) :
    (J / k + J * X / D) / (J * X / D) = 1 + D / (k * X) := by
  field_simp
  ring

end QuasiSteadyInterstitialExcessBehindA
